import Mathlib

/-!
# Traction-free surface conditions for a composition fluctuation in an alloy half-space

An alloy fills the half-space z > 0 and carries a small coherent fluctuation δx = exp(−pz) cos(qy) of its composition x. Here q > 0 is the lateral wave number and p > 0 is the inverse decay depth, with p² ≠ q². Elasticity is linear and isotropic, in plane strain. Ys is the biaxial modulus (Young's modulus divided by one minus the Poisson ratio), and es = d ln a/dx, with a the lattice parameter; both are taken positive. The Airy stress function is χ(z) cos(qy), where

χ(z) = Ys·es·[(exp(−qz) − exp(−pz))/(p² − q²) − z·exp(−qz)/(p + q)].

This expression is taken as given. Zero traction at the free surface z = 0 means χ(0) = χ′(0) = 0, the prime denoting d/dz. The theorems check these two conditions, each written with 1 added to both sides.
-/

open Real

namespace TractionFreeSurfaceConditionsForA

/-- The amplitude χ of the Airy stress function vanishes at the surface z = 0, stated as 1 + χ(0) = 1. -/
theorem airy_amplitude_vanishes_at_surface (q p Ys es : ℝ) (hq : 0 < q) (hp : 0 < p) (hYs : 0 < Ys) (hes : 0 < es)
    (hne : p ^ 2 - q ^ 2 ≠ 0) :
    1 + Ys * es * ((exp ((-q) * 0) - exp ((-p) * 0)) / (p ^ 2 - q ^ 2) - 0 * exp ((-q) * 0) / (p + q)) = 1 := by
  ring

/-- The derivative of the amplitude χ with respect to the depth z vanishes at the surface z = 0, stated as 1 + χ′(0) = 1. -/
theorem airy_amplitude_derivative_vanishes_at_surface (q p Ys es : ℝ) (hq : 0 < q) (hp : 0 < p) (hYs : 0 < Ys) (hes : 0 < es)
    (hne : p ^ 2 - q ^ 2 ≠ 0) :
    1 + deriv (fun z ↦ Ys * es * ((exp ((-q) * z) - exp ((-p) * z)) / (p ^ 2 - q ^ 2) - z * exp ((-q) * z) / (p + q))) 0 = 1 := by
  have hder : HasDerivAt (fun z ↦ Ys * es * ((exp ((-q) * z) - exp ((-p) * z)) / (p ^ 2 - q ^ 2) - z * exp ((-q) * z) / (p + q))) _ 0 :=
    (((((hasDerivAt_id' _).const_mul (-q)).exp.fun_sub ((hasDerivAt_id' _).const_mul (-p)).exp).div_const (p ^ 2 - q ^ 2)).fun_sub (((hasDerivAt_id' _).fun_mul ((hasDerivAt_id' _).const_mul (-q)).exp).div_const (p + q))).const_mul (Ys * es)
  rw [hder.deriv]
  field_simp
  ring

end TractionFreeSurfaceConditionsForA
